import Mathlib

/-!
# Free energy of a Gaussian cloud of polymer coils relaxing in a harmonic trap

N Brownian polymer coils with diffusion coefficient D repel through v(r) = ε·exp(−r²/R²) in the trap V = κr²/2, with β = 1/(k_B·T). The premises are dynamical density functional theory (adiabatic approximation), a mean-field excess free energy, and a density restricted to the Gaussian form ρ ∝ exp(−r²/(2wR²)).

Here w is the cloud's variance per axis divided by R², gs = Nβε is the coupling, and Ks = βκR² is the constant dimensionless trap stiffness; all three are positive. hsym abbreviates 1/w + 2·gs/(1+4w)^(5/2).

The function differentiated is the free energy per coil in units of k_B·T, up to a constant: f(w) = −(3/2)·ln w + (3/2)·Ks·w + gs/(2(1+4w)^(3/2)). The second moment of the density equation gives dw/dτ = 2w(hsym − Ks), where τ = Dt/R². This equation and the form of f are taken as given.
-/

open Real

namespace FreeEnergyOfAGaussianCloud

/-- At fixed coupling and trap stiffness, the derivative of the free energy per coil f with respect to the dimensionless variance w is −(3/2)(hsym − Ks). -/
theorem free_energy_derivative_wrt_variance (w gs Ks hsym : ℝ) (hw : 0 < w) (hgs : 0 < gs) (hKs : 0 < Ks)
    (ehsym : hsym = 1 / w + 2 * gs * (1 / (√(1 + 4 * w)) ^ 5)) :
    deriv (fun w ↦ (-3) / 2 * log w + 3 / 2 * Ks * w + gs / 2 * (1 / (√(1 + 4 * w)) ^ 3)) w = (-3) / 2 * (hsym - Ks) := by
  subst ehsym
  have hder : HasDerivAt (fun w ↦ (-3) / 2 * log w + 3 / 2 * Ks * w + gs / 2 * (1 / (√(1 + 4 * w)) ^ 3)) _ w :=
    ((((hasDerivAt_id' _).log (by positivity)).const_mul ((-3) / 2)).fun_add ((hasDerivAt_id' _).const_mul (3 / 2 * Ks))).fun_add (((hasDerivAt_const _ 1).fun_div (((((hasDerivAt_id' _).const_mul 4).const_add 1).sqrt (by positivity)).fun_pow 3) (by positivity)).const_mul (gs / 2))
  rw [hder.deriv]
  field_simp
  ring

/-- The derivative df/dw multiplied by 2w(hsym − Ks), the rate of change of w, equals −3w(hsym − Ks)². This product is the rate of change of the free energy per coil at fixed trap stiffness, with time in units of R²/D. -/
theorem free_energy_rate_eq_neg_three_mul_variance_mul_square (w gs Ks hsym : ℝ) (hw : 0 < w) (hgs : 0 < gs) (hKs : 0 < Ks)
    (ehsym : hsym = 1 / w + 2 * gs * (1 / (√(1 + 4 * w)) ^ 5)) :
    deriv (fun w ↦ (-3) / 2 * log w + 3 / 2 * Ks * w + gs / 2 * (1 / (√(1 + 4 * w)) ^ 3)) w * 2 * w * (hsym - Ks) = (-3) * w * (hsym - Ks) ^ 2 := by
  subst ehsym
  have hder : HasDerivAt (fun w ↦ (-3) / 2 * log w + 3 / 2 * Ks * w + gs / 2 * (1 / (√(1 + 4 * w)) ^ 3)) _ w :=
    ((((hasDerivAt_id' _).log (by positivity)).const_mul ((-3) / 2)).fun_add ((hasDerivAt_id' _).const_mul (3 / 2 * Ks))).fun_add (((hasDerivAt_const _ 1).fun_div (((((hasDerivAt_id' _).const_mul 4).const_add 1).sqrt (by positivity)).fun_pow 3) (by positivity)).const_mul (gs / 2))
  rw [hder.deriv]
  field_simp
  ring

end FreeEnergyOfAGaussianCloud
